import Mathlib

/-!
# Acid Etching of Rippled Silicon: Flat-Surface Concentration Profile and Ripple Decay for Slow Reaction

A silicon surface is etched under a stagnant acid film of mean thickness d. The etchant has diffusivity D and concentration c0 at the flat outer film boundary, which follows the mean surface. The surface consumes etchant at the rate k times the local concentration, per area. Diffusion is stationary, and interface motion is neglected in it. For a flat surface, cs is the etchant concentration at the silicon and G the concentration gradient from there into the acid.

A ripple of small amplitude and wavenumber q decays at the rate s = (Vk/D) / (1 + B tanh(u)/u), where u = qd, B = kd/D and V is the mean recession speed. With Ω the silicon volume removed per amount of etchant consumed, V = Ωk·c0/(1 + B).
-/

open Real

namespace AcidEtchingOfRippledSiliconFlat

/-- For a flat surface, the linear concentration profile with surface value cs and gradient G has the value c0 at the distance d from the silicon. -/
theorem linear_profile_reaches_outer_concentration (d D k c0 G cs : ℝ) (hd : 0 < d) (hD : 0 < D) (hk : 0 < k) (hc0 : 0 < c0)
    (eG : G = k * c0 / (D + k * d)) (ecs : cs = D * c0 / (D + k * d)) :
    cs + G * d = c0 := by
  subst ecs eG
  field_simp

/-- For a flat surface, the diffusive flux D·G of etchant towards the silicon equals the consumption k·cs per area at the surface. -/
theorem diffusive_flux_eq_surface_consumption (d D k c0 G cs : ℝ) (hd : 0 < d) (hD : 0 < D) (hk : 0 < k) (hc0 : 0 < c0)
    (eG : G = k * c0 / (D + k * d)) (ecs : cs = D * c0 / (D + k * d)) :
    D * G = k * cs := by
  subst ecs eG
  ring

/-- The ripple decay rate in units of Vk/D, taken as a function of B at fixed u, has the derivative −tanh(u)/u at B = 0. -/
theorem deriv_decay_rate_over_recession_speed_at_zero (u : ℝ) (hu : 0 < u) (hne : 1 + 0 * tanh u / u ≠ 0) :
    deriv (fun B ↦ 1 / (1 + B * tanh u / u)) 0 = (-tanh u) / u := by
  have hder : HasDerivAt (fun B ↦ 1 / (1 + B * tanh u / u)) _ 0 :=
    (hasDerivAt_const _ 1).fun_div ((((hasDerivAt_id' _).mul_const (tanh u)).div_const u).const_add 1) (by positivity)
  rw [hder.deriv]
  ring

/-- The ripple decay rate in units of Ωk²·c0/D, taken as a function of B at fixed u, has the derivative −(1 + tanh(u)/u) at B = 0. -/
theorem deriv_decay_rate_over_outer_concentration_at_zero (u : ℝ) (hu : 0 < u) (hne : (1 + 0) * (1 + 0 * tanh u / u) ≠ 0) :
    deriv (fun B ↦ 1 / ((1 + B) * (1 + B * tanh u / u))) 0 = -(1 + tanh u / u) := by
  have hder : HasDerivAt (fun B ↦ 1 / ((1 + B) * (1 + B * tanh u / u))) _ 0 :=
    (hasDerivAt_const _ 1).fun_div (((hasDerivAt_id' _).const_add 1).fun_mul ((((hasDerivAt_id' _).mul_const (tanh u)).div_const u).const_add 1)) (by positivity)
  rw [hder.deriv]
  ring

end AcidEtchingOfRippledSiliconFlat
